import Mathlib

/-!
# Legendre coefficients for a point charge in a spherical dielectric cavity

A point charge q lies at distance ξa from the centre of a spherical cavity of radius a (ξ < 1). The relative permittivity is 1 inside and ee outside; write f = (ee + 1)/(ee − 1). Potentials are 4πε₀ times their SI values. The dielectric's polarization is represented by a wall charge density σ obeying the polarizable continuum (D-PCM) equation (2πf − D*)σ = ∂ₙV. Here V is the charge's vacuum potential, ∂ₙ the outward normal derivative, and D* the surface operator whose kernel is ∂ₙ of the Coulomb kernel.

For Legendre degree l, the operator 2πf − D* has eigenvalue 2πf + 2π/(2l + 1), and ∂ₙV has coefficient −(l + 1)(q/a²)ξˡ. The response factor gₗ is minus the ratio of the reaction potential's degree-l coefficient on the wall to that of V. The theorems treat l and ee as real numbers.
-/

open Real

namespace LegendreCoefficientsForAPointCharge

/-- The degree-l coefficient of the wall charge in units of (q/a²)ξˡ, given by the quotient −(l + 1)/[2πf + 2π/(2l + 1)], equals −(l + 1)(2l + 1)/(2π[(2l + 1)f + 1]), for ee > 0 and nonzero denominators. -/
theorem surface_charge_coefficient_simplified (l ee : ℝ) (hee : 0 < ee) (hne : 2 * π * (ee + 1) / (ee - 1) + 2 * π / (2 * l + 1) ≠ 0)
    (hne1 : ee - 1 ≠ 0) (hne2 : 2 * l + 1 ≠ 0)
    (hne3 : 2 * π * ((2 * l + 1) * (ee + 1) / (ee - 1) + 1) ≠ 0) :
    (-(l + 1)) / (2 * π * (ee + 1) / (ee - 1) + 2 * π / (2 * l + 1)) = (-(l + 1)) * (2 * l + 1) / (2 * π * ((2 * l + 1) * (ee + 1) / (ee - 1) + 1)) := by
  grind

/-- The response factor gₗ = 2(l + 1)/[(2l + 1)f + 1] equals (ee − 1)/[ee + l/(l + 1)], for ee > 0 and nonzero denominators. -/
theorem response_factor_in_terms_of_permittivity (l ee : ℝ) (hee : 0 < ee) (hne : (2 * l + 1) * (ee + 1) / (ee - 1) + 1 ≠ 0)
    (hne1 : ee - 1 ≠ 0) (hne2 : ee + l / (l + 1) ≠ 0) (hne3 : l + 1 ≠ 0) :
    2 * (l + 1) / ((2 * l + 1) * (ee + 1) / (ee - 1) + 1) = (ee - 1) / (ee + l / (l + 1)) := by
  grind

end LegendreCoefficientsForAPointCharge
